import Mathlib

/-!
# Reduction of iron oxides by CO and H₂: gas utilisation and oxidation steps

Iron oxides are reduced by CO or H₂ at a fixed temperature, with ideal gases and pure, stoichiometric solids. For a pair of solids such as Fe₃O₄/Fe, kh is the equilibrium ratio p(H₂O)/p(H₂), and kw is the equilibrium constant of CO + H₂O → CO₂ + H₂. The equilibrium ratio p(CO₂)/p(CO) for the same pair is then kh·kw. The utilisation of a reductant is its oxidised fraction at equilibrium, CO₂/(CO + CO₂) or H₂O/(H₂ + H₂O).

For the solids alone, ga and gb are the standard Gibbs energies released (minus the reaction Gibbs energy, hence positive) per mole of O taken up: ga for ¾Fe + ½O₂ → ¼Fe₃O₄ and gb for Fe + ½O₂ → FeO.
-/

open Real

namespace ReductionOfIronOxidesByCo

/-- The utilisation of CO minus that of H₂, for the same solid pair, equals kh(kw − 1) divided by (1 + kh·kw)(1 + kh). -/
theorem co_utilisation_sub_h2_utilisation (kh kw : ℝ) (hkh : 0 < kh) (hkw : 0 < kw) :
    kh * kw / (1 + kh * kw) - kh / (1 + kh) = kh * (kw - 1) / ((1 + kh * kw) * (1 + kh)) := by
  field_simp
  ring

/-- Between FeO (1 mole of O per mole of Fe) and Fe₃O₄ (4/3 moles of O per mole of Fe), the Gibbs energy released per additional mole of O is 4ga − 3gb. -/
theorem gibbs_energy_released_feo_to_fe3o4 (ga gb : ℝ) (hga : 0 < ga) (hgb : 0 < gb) :
    (4 * ga / 3 - gb) / (4 / 3 - 1) = 4 * ga - 3 * gb := by
  ring

end ReductionOfIronOxidesByCo
